import Mathlib

/-!
# Channel crack in a stressed film on a plastic underlayer: slip zone, opening and energy release rate

A steady channel crack cuts an elastic film, treated as a shear-lag membrane, on a rigid, perfectly plastic underlayer. Slip is normal to the crack and never reverses.

The film has thickness hh, initial equibiaxial tension s0, Young's modulus Ey, Poisson's ratio nus and plane-strain modulus Em = Ey/(1−nus²); tt is the underlayer's shear yield stress, and a is a change in the stress normal to the crack. Behind the front, x is the distance from the crack, Lw = s0·hh/tt the slip-zone length on each side, u(x) = tt·(Lw−x)²/(2·Em·hh) the slip there, and du = u′(x). Gw = s0³·hh/(3·Em·tt) is the energy release rate at the front.

For an elastic–perfectly plastic underlayer, kw is the stiffness (traction per slip), uyw the slip at yield, p the drop in the tension holding a cut's faces together, pw that drop at first yield, and sr = pw/s0.
-/

open Real

namespace ChannelCrackInAStressedFilm

/-- If the two in-plane stresses change from s0 to σ = s0 + a and to s0 + nus·a, with a > 0, the plane-stress elastic energy density changes by (σ² − s0²)·(1 − nus²)/(2·Ey). -/
theorem elastic_energy_density_change (a s0 Ey nus : ℝ) (ha : 0 < a) (hs0 : 0 < s0) (hEy : 0 < Ey) (hnus : 0 < nus) :
    ((s0 + a) ^ 2 + (s0 + nus * a) ^ 2 - 2 * nus * (s0 + a) * (s0 + nus * a) - 2 * (1 - nus) * s0 ^ 2) / (2 * Ey) = ((s0 + a) ^ 2 - s0 ^ 2) * (1 - nus ^ 2) / (2 * Ey) := by
  ring

/-- For the parabolic slip profile u(x) of the slip zone, the film stress s0 + Em·u′(x) equals tt·x/hh. -/
theorem parabolic_slip_gives_linear_stress (x s0 hh Em tt du : ℝ) (hx : 0 < x) (hs0 : 0 < s0) (hhh : 0 < hh) (hEm : 0 < Em)
    (htt : 0 < tt) (edu : du = deriv (fun x ↦ tt * (s0 * hh / tt - x) ^ 2 / (2 * Em * hh)) x) :
    s0 + Em * du = tt * x / hh := by
  subst edu
  have hder : HasDerivAt (fun x ↦ tt * (s0 * hh / tt - x) ^ 2 / (2 * Em * hh)) _ x :=
    ((((hasDerivAt_id' _).const_sub (s0 * hh / tt)).fun_pow 2).const_mul tt).div_const (2 * Em * hh)
  rw [hder.deriv]
  grind

/-- The crack opening 2·u(0), twice the slip at the crack face, equals s0²·hh/(Em·tt). -/
theorem crack_opening_from_slip_at_face (s0 hh Em tt : ℝ) (hs0 : 0 < s0) (hhh : 0 < hh) (hEm : 0 < Em) (htt : 0 < tt) :
    2 * (tt * (s0 * hh / tt - 0) ^ 2 / (2 * Em * hh)) = s0 ^ 2 * hh / (Em * tt) := by
  field_simp
  ring

/-- The energy release rate Gw can be written with the slip-zone length as s0²·Lw/(3·Em). -/
theorem release_rate_in_terms_of_slip_zone_length (s0 hh Em tt Gw Lw : ℝ) (hs0 : 0 < s0) (hhh : 0 < hh) (hEm : 0 < Em) (htt : 0 < tt)
    (eGw : Gw = s0 ^ 3 * hh / (3 * Em * tt)) (eLw : Lw = s0 * hh / tt) :
    s0 ^ 2 * Lw / (3 * Em) = Gw := by
  subst eLw eGw
  ring

/-- The energy release rate Gw equals one third of the initial stress s0 times the crack opening 2·u(0). -/
theorem release_rate_is_third_of_stress_times_opening (s0 hh Em tt Gw : ℝ) (hs0 : 0 < s0) (hhh : 0 < hh) (hEm : 0 < Em) (htt : 0 < tt)
    (eGw : Gw = s0 ^ 3 * hh / (3 * Em * tt)) :
    s0 * 2 * (tt * (s0 * hh / tt - 0) ^ 2 / (2 * Em * hh)) / 3 = Gw := by
  subst eGw
  field_simp
  ring

/-- If the slip at yield is uyw = pw²·hh/(Em·tt) and the stiffness is kw = tt/uyw, the stress drop at first yield satisfies pw² = tt²·Em/(kw·hh). -/
theorem yield_stress_drop_squared_from_stiffness (s0 hh Em tt sr pw uyw kw : ℝ) (hs0 : 0 < s0) (hhh : 0 < hh) (hEm : 0 < Em)
    (htt : 0 < tt) (hsr : 0 < sr) (epw : pw = sr * s0) (euyw : uyw = pw ^ 2 * hh / (Em * tt))
    (ekw : kw = tt / uyw) :
    tt ^ 2 * Em / (kw * hh) = pw ^ 2 := by
  subst ekw euyw epw
  field_simp

/-- With uyw = pw²·hh/(Em·tt) and kw = tt/uyw, the elastic-branch slip at the cut, u₀ = hh·pw·p/(Em·tt), makes the elastic work per unit area on the underlayer, kw·u₀²/2, equal to p²·hh/(2·Em). -/
theorem elastic_branch_slip_satisfies_energy_relation (p s0 hh Em tt sr pw uyw kw : ℝ) (hp : 0 < p) (hs0 : 0 < s0) (hhh : 0 < hh)
    (hEm : 0 < Em) (htt : 0 < tt) (hsr : 0 < sr) (epw : pw = sr * s0)
    (euyw : uyw = pw ^ 2 * hh / (Em * tt)) (ekw : kw = tt / uyw) :
    kw * (hh * pw * p / (Em * tt)) ^ 2 / 2 = p ^ 2 * hh / (2 * Em) := by
  subst ekw euyw epw
  field_simp

end ChannelCrackInAStressedFilm
